import Mathlib

/-!
# Coarsening of hemispherical Cu₆Sn₅ scallops at fixed pad coverage

A flat Cu pad of area Sp lies under liquid Sn and carries non-overlapping hemispherical Cu₆Sn₅ scallops of equal radius r. Their bases cover a fraction f of the pad, assumed fixed during coarsening. The number of scallops, treated as continuous, is f·Sp/(πr²). Each has volume 2πr³/3, and their total curved area is 2·f·Sp.

When the radius grows by a factor s, the number of scallops is multiplied by 1/s² and the total volume by s. All compound from vanishing scallops is assumed to be redeposited on the survivors. In units of the initial total volume, the vanished scallops supply 1 − 1/s² and the survivors gain s − 1/s². The ratio of these two amounts is the recycled share.
-/

open Real

namespace CoarseningOfHemisphericalCuSnScallops

/-- For positive r, Sp and f, the derivative of the total scallop volume with respect to the radius r, at fixed covered fraction f and pad area Sp, is 2·f·Sp/3, one third of the total curved area. -/
theorem volume_derivative_wrt_radius_at_fixed_coverage (r Sp f : ℝ) (hr : 0 < r) (hSp : 0 < Sp) (hf : 0 < f) :
    deriv (fun r ↦ f * Sp / (π * r ^ 2) * 2 * π * r ^ 3 / 3) r = 2 * f * Sp / 3 := by
  have hder : HasDerivAt (fun r ↦ f * Sp / (π * r ^ 2) * 2 * π * r ^ 3 / 3) _ r :=
    (((((hasDerivAt_const _ (f * Sp)).fun_div (((hasDerivAt_id' _).fun_pow 2).const_mul π) (by positivity)).mul_const 2).mul_const π).fun_mul ((hasDerivAt_id' _).fun_pow 3)).div_const 3
  rw [hder.deriv]
  field_simp
  ring

/-- For a radius growth factor s > 0 with nonzero survivors' gain s − 1/s², the recycled share (1 − 1/s²)/(s − 1/s²) equals (s + 1)/(s² + s + 1). -/
theorem recycled_share_closed_form (s : ℝ) (hs : 0 < s) (hne : s - 1 / s ^ 2 ≠ 0) :
    (1 - 1 / s ^ 2) / (s - 1 / s ^ 2) = (s + 1) / (s ^ 2 + s + 1) := by
  grind

end CoarseningOfHemisphericalCuSnScallops
